import Mathlib

/-!
# Effective diffusivity of interstitials and vacancies in local equilibrium

Self-interstitials and vacancies diffuse in one dimension in a crystalline wafer at uniform, constant temperature. They are dilute, are subject to no drift, and appear and disappear in the bulk only as pairs. Pair reactions keep them in local equilibrium, so the product of their concentrations, each divided by its thermal equilibrium value, is 1.

CI and CV are the thermal equilibrium concentrations of interstitials and vacancies, and DI and DV are their constant diffusivities. The variable q is the local interstitial concentration divided by CI. The local concentrations are therefore CI·q for interstitials and CV/q for vacancies. Their difference, CI·q − CV/q, is the interstitial excess. It diffuses with the effective diffusivity (DI·CI + DV·CV/q²)/(CI + CV/q²).
-/

open Real

namespace EffectiveDiffusivityOfInterstitialsAndVacancies

/-- The derivative of the interstitial excess with respect to q is CI + CV/q². -/
theorem deriv_interstitial_excess (q CI CV : ℝ) (hq : 0 < q) (hCI : 0 < CI) (hCV : 0 < CV) :
    deriv (fun q ↦ CI * q - CV / q) q = CI + CV / q ^ 2 := by
  have hder : HasDerivAt (fun q ↦ CI * q - CV / q) _ q :=
    ((hasDerivAt_id' _).const_mul CI).fun_sub ((hasDerivAt_const _ CV).fun_div (hasDerivAt_id' _) (by positivity))
  rw [hder.deriv]
  ring

/-- The effective diffusivity equals the average of the interstitial and vacancy diffusivities, weighted by the local concentrations of the two defects. -/
theorem effective_diffusivity_eq_weighted_average (q CI CV DI DV : ℝ) (hq : 0 < q) (hCI : 0 < CI) (hCV : 0 < CV) (hDI : 0 < DI)
    (hDV : 0 < DV) :
    (DI * CI + DV * CV / q ^ 2) / (CI + CV / q ^ 2) = (DI * CI * q + DV * CV / q) / (CI * q + CV / q) := by
  field_simp

/-- The derivative of the effective diffusivity with respect to q is 2·q·CI·CV·(DI − DV)/(CI·q² + CV)². -/
theorem deriv_effective_diffusivity (q CI CV DI DV : ℝ) (hq : 0 < q) (hCI : 0 < CI) (hCV : 0 < CV) (hDI : 0 < DI)
    (hDV : 0 < DV) :
    deriv (fun q ↦ (DI * CI + DV * CV / q ^ 2) / (CI + CV / q ^ 2)) q = 2 * q * CI * CV * (DI - DV) / (CI * q ^ 2 + CV) ^ 2 := by
  have hder : HasDerivAt (fun q ↦ (DI * CI + DV * CV / q ^ 2) / (CI + CV / q ^ 2)) _ q :=
    (((hasDerivAt_const _ (DV * CV)).fun_div ((hasDerivAt_id' _).fun_pow 2) (by positivity)).const_add (DI * CI)).fun_div (((hasDerivAt_const _ CV).fun_div ((hasDerivAt_id' _).fun_pow 2) (by positivity)).const_add CI) (by positivity)
  rw [hder.deriv]
  field_simp
  ring

end EffectiveDiffusivityOfInterstitialsAndVacancies
